import Mathlib

/-!
# A dipole above glass: transmission, angular power and critical angle

A point dipole oscillates in vacuum above lossless, isotropic, nonmagnetic glass and points along the surface normal. The glass has refractive index m, and kk is the vacuum wavenumber. The dipole's vector potential is expanded in plane waves of parallel wavenumber q, whose normal wavenumbers are kz in vacuum and kp in the glass. Reflection and transmission coefficients r and t obey 1 + r = t and kz(1 − r) = kp·t/m². A wave with real kz arrives with amplitude a of modulus 1/kz and carries into the glass a flux proportional to kp·q²|ta|²/m². It travels at angle th from the downward normal, so q = m·kk·sin th and kp = m·kk·cos th; w = kz/kk is real and positive below the critical angle. In the same units the free dipole radiates 8π·kk³/3. In the last theorem th is the critical angle, where m = 1/sin th.
-/

open Real

namespace ADipoleAboveGlassTransmissionAngular

/-- For positive kz, kp and m, the coefficient t = 2m²kz/(m²kz + kp), with r = t − 1, satisfies the boundary condition kz(1 − r) = kp·t/m². -/
theorem transmission_coefficient_satisfies_boundary_condition (kz kp m : ℝ) (hkz : 0 < kz) (hkp : 0 < kp) (hm : 0 < m) :
    kz * (2 - 2 * m ^ 2 * kz / (m ^ 2 * kz + kp)) = kp / m ^ 2 * 2 * m ^ 2 * kz / (m ^ 2 * kz + kp) := by
  field_simp
  ring

/-- For real w > 0, the transmitted flux kp·q²|ta|²/m², multiplied by the Jacobian d²q/dΩ = m²kk² cos th and divided by the free dipole's power 8π·kk³/3, simplifies to (3/2π) m⁵ sin²th cos²th/(m·w + cos th)². -/
theorem normalized_power_per_solid_angle_below_critical_angle (kk m w th : ℝ) (hkk : 0 < kk) (hm : 0 < m) (hw : 0 < w) (hth : 0 < th)
    (hne : m ^ 2 * kk * w + m * kk * cos th ≠ 0) (hne1 : (m * w + cos th) ^ 2 ≠ 0) :
    m ^ 2 * kk ^ 2 * cos th * (m * kk * cos th / m ^ 2) * (m * kk * sin th) ^ 2 * (2 * m ^ 2 / (m ^ 2 * kk * w + m * kk * cos th)) ^ 2 / (8 * π * kk ^ 3 / 3) = 3 / (2 * π) * m ^ 5 * (sin th) ^ 2 * (cos th) ^ 2 / (m * w + cos th) ^ 2 := by
  field_simp
  ring

/-- The refractive index 1/sin th, as a function of the critical angle th, has the derivative −(1/sin th)·cot th. -/
theorem derivative_of_index_with_respect_to_critical_angle (th : ℝ) (hth : 0 < th) (hne : sin th ≠ 0) :
    deriv (fun th ↦ 1 / sin th) th = (-(1 / sin th)) * cos th / sin th := by
  have hder : HasDerivAt (fun th ↦ 1 / sin th) _ th :=
    (hasDerivAt_const _ 1).fun_div (hasDerivAt_id' _).sin hne
  rw [hder.deriv]
  ring

end ADipoleAboveGlassTransmissionAngular
